import Mathlib

/-!
# Spin injection and the inverse Edelstein length of Dirac and Rashba surface states

A reservoir with chemical potentials En ± mus for σ_y = ±1 injects spin into a Dirac surface or Rashba interface, exchanging electrons at rate 1/te. Elastic scattering has rate 1/t0; tlife is the lifetime. A state with ⟨σ_y⟩ = spol and Fermi-level shift ush receives net inflows inup, indown from the two reservoir populations.

On the Dirac contour (Fermi speed vv) the shift is uamp·cos φ at momentum angle φ; flowD and injD are the sheet current along x and injected spin current, each divided by −e times the density of states.

For Rashba bands with mass msym, Rashba coefficient al and Fermi energy En above the band crossing, kps, kms = k0s ± kRs are the outer and inner Fermi radii, Nps, Nms their densities of states, vFs their common Fermi speed; hb is ħ.

The band and steady, linear Boltzmann expressions are taken as hypotheses.
-/

open Real

namespace SpinInjectionAndTheInverseEdelstein

/-- The net inflows into a state from the spin-up and spin-down reservoir populations add up to the particle inflow (mus·spol − ush)/te. -/
theorem sum_of_reservoir_inflows (te mus spol ush indown inup : ℝ) (hte : 0 < te) (hmus : 0 < mus)
    (eindown : indown = (1 - spol) * ((-mus) - ush) / (2 * te))
    (einup : inup = (1 + spol) * (mus - ush) / (2 * te)) :
    inup + indown = (mus * spol - ush) / te := by
  subst einup eindown
  ring

/-- The net inflow from the spin-up population minus that from the spin-down population, which is the inflow of σ_y into the state, equals (mus − spol·ush)/te. -/
theorem difference_of_reservoir_inflows (te mus spol ush indown inup : ℝ) (hte : 0 < te) (hmus : 0 < mus)
    (eindown : indown = (1 - spol) * ((-mus) - ush) / (2 * te))
    (einup : inup = (1 + spol) * (mus - ush) / (2 * te)) :
    inup - indown = (mus - spol * ush) / te := by
  subst einup eindown
  ring

/-- Given the steady amplitude uamp = 2·mus·t0/(2·t0 + te), the ratio of sheet current to injected spin current on a Dirac surface, its inverse Edelstein length, equals the Fermi speed times the lifetime tlife = 1/(1/t0 + 1/te). -/
theorem dirac_length_eq_fermi_speed_mul_lifetime (vv te t0 mus uamp flowD injD tlife : ℝ) (hvv : 0 < vv) (hte : 0 < te) (ht0 : 0 < t0)
    (hmus : 0 < mus) (hne : injD ≠ 0) (euamp : uamp = 2 * mus * t0 / (2 * t0 + te))
    (eflowD : flowD = vv * uamp / 2) (einjD : injD = (mus - uamp / 2) / te)
    (etlife : tlife = 1 / (1 / t0 + 1 / te)) :
    flowD / injD = vv * tlife := by
  subst etlife einjD eflowD euamp
  grind

/-- The difference between the densities of states of the outer and inner Rashba contours, divided by their sum, equals kRs/k0s, where kRs = msym·al/hb² is half the difference of the Fermi radii and k0s is their mean. -/
theorem rashba_density_of_states_asymmetry (msym al hb En kRs k0s kms vFs Nms kps Nps : ℝ) (hmsym : 0 < msym) (hal : 0 < al)
    (hhb : 0 < hb) (hEn : 0 < En) (hne : Nps + Nms ≠ 0) (ekRs : kRs = msym * al / hb ^ 2)
    (ek0s : k0s = √(2 * msym * En / hb ^ 2 + kRs ^ 2)) (ekms : kms = k0s - kRs)
    (evFs : vFs = √(2 * En / msym + al ^ 2 / hb ^ 2)) (eNms : Nms = kms / (2 * π * hb * vFs))
    (ekps : kps = k0s + kRs) (eNps : Nps = kps / (2 * π * hb * vFs)) :
    (Nps - Nms) / (Nps + Nms) = kRs / k0s := by
  subst eNps ekps eNms evFs ekms ek0s ekRs
  field_simp
  ring

end SpinInjectionAndTheInverseEdelstein
